import Mathlib

/-!
# Radius of a self-catalysed GaAs nanowire

A cylindrical GaAs wire carries a gallium drop of fixed contact angle; arsenic limits its elongation. Sidewall gallium adatoms diffuse to the drop, a perfect sink, or desorb; the wire's foot reflects them. Here j is the mean gallium flux onto the sidewall, tau0 the adatom lifetime, lam0 the diffusion length, lam0²/tau0 the diffusion coefficient, L the wire length and z the distance below the drop.

For long wires, the radius R obeys dR/dt = kk·(Cc/R − a). Cc/R is the diffusive gallium supply and a the gallium consumption minus the direct supply, all as axial rates; kk is a positive dimensionless constant.

Rw is the radius in `growth_rate_slope_at_steady_radius`, but the initial radius in `widening_rate_at_balanced_direct_supply`, where u is time. In `steady_radius_sensitivity_to_flux_ratio`, u is consumption divided by direct supply, and the steady radius is proportional to 1/(u − 1).
-/

open Real

namespace RadiusOfASelfCatalysedGaas

/-- For the adatom density profile j·tau0·(1 − cosh((L − z)/lam0)/cosh(L/lam0)), the diffusion current into the drop per unit length of perimeter is j·lam0·tanh(L/lam0). -/
theorem adatom_current_into_drop (j lam0 tau0 L : ℝ) (hj : 0 < j) (hlam0 : 0 < lam0) (htau0 : 0 < tau0) (hL : 0 < L) :
    lam0 ^ 2 / tau0 * deriv (fun z ↦ j * tau0 * (1 - cosh ((L - z) / lam0) / cosh (L / lam0))) 0 = j * lam0 * tanh (L / lam0) := by
  have hder : HasDerivAt (fun z ↦ j * tau0 * (1 - cosh ((L - z) / lam0) / cosh (L / lam0))) _ 0 :=
    (((((hasDerivAt_id' _).const_sub L).div_const lam0).cosh.div_const (cosh (L / lam0))).const_sub 1).const_mul (j * tau0)
  rw [hder.deriv]
  simp only [Real.sinh_eq, Real.cosh_eq, Real.tanh_eq_sinh_div_cosh]
  field_simp
  ring

/-- At the steady radius Cc/a, the derivative of the radial growth rate with respect to the radius is −kk·a²/Cc. -/
theorem growth_rate_slope_at_steady_radius (Cc a kk : ℝ) (hCc : 0 < Cc) (ha : 0 < a) (hkk : 0 < kk) :
    deriv (fun Rw ↦ kk * (Cc / Rw - a)) (Cc / a) = (-kk) * a ^ 2 / Cc := by
  have hder : HasDerivAt (fun Rw ↦ kk * (Cc / Rw - a)) _ (Cc / a) :=
    (((hasDerivAt_const _ Cc).fun_div (hasDerivAt_id' _) (by positivity)).sub_const a).const_mul kk
  rw [hder.deriv]
  field_simp
  ring

/-- The radius √(Rw² + 2·kk·Cc·u) grows at the rate kk·Cc divided by that radius, as the equation of motion requires when direct gallium supply equals consumption (a = 0). -/
theorem widening_rate_at_balanced_direct_supply (u Rw Cc kk : ℝ) (hu : 0 < u) (hRw : 0 < Rw) (hCc : 0 < Cc) (hkk : 0 < kk) :
    deriv (fun u ↦ √(Rw ^ 2 + 2 * kk * Cc * u)) u = kk * Cc / √(Rw ^ 2 + 2 * kk * Cc * u) := by
  have hder : HasDerivAt (fun u ↦ √(Rw ^ 2 + 2 * kk * Cc * u)) _ u :=
    (((hasDerivAt_id' _).const_mul (2 * kk * Cc)).const_add (Rw ^ 2)).sqrt (by positivity)
  rw [hder.deriv]
  ring

/-- The logarithmic sensitivity of 1/(u − 1) to the ratio u is −u/(u − 1). -/
theorem steady_radius_sensitivity_to_flux_ratio (u : ℝ) (hu : 0 < u) (hne : u - 1 ≠ 0) :
    u * (u - 1) * deriv (fun u ↦ 1 / (u - 1)) u = (-u) / (u - 1) := by
  have hder : HasDerivAt (fun u ↦ 1 / (u - 1)) _ u :=
    (hasDerivAt_const _ 1).fun_div ((hasDerivAt_id' _).sub_const 1) hne
  rw [hder.deriv]
  field_simp
  ring

end RadiusOfASelfCatalysedGaas
